import Mathlib

/-!
# Quantum efficiency of photon-assisted silicon etching

Light enters p-type silicon that fills the half-space x > 0, and each absorbed photon creates one electron-hole pair at its depth of absorption. The electrons diffuse without an electric field, recombine in the bulk with a constant lifetime, and are consumed at the surface x = 0 only by the etching reaction. All coefficients are uniform and constant.

g is the absorption coefficient, L the electron diffusion length, D the electron diffusivity and S the reactive surface velocity, so that the reaction flux per unit area is S times the electron density at the surface. P is the photon flux that has passed the surface. The quantum efficiency, the number of photoelectrons taken by the reaction per absorbed photon, is η = g·L/(1 + g·L) · S/(S + D/L) in this model.
-/

open Real

namespace QuantumEfficiencyOfPhotonAssistedSilicon

/-- For the electron density (P/(2(S + D/L)) + P·x/(2D))·exp(−x/L), which belongs to the case g·L = 1, the diffusive flux towards the surface at x = 0 equals the reaction flux. -/
theorem surface_flux_balance_when_absorption_coeff_eq_inv_diffusion_length (L D S P : ℝ) (hL : 0 < L) (hD : 0 < D) (hS : 0 < S) (hP : 0 < P) :
    D * deriv (fun x ↦ (P / (2 * (S + D / L)) + P * x / (2 * D)) * exp ((-x) / L)) 0 = S * ((P / (2 * (S + D / L)) + P * 0 / (2 * D)) * exp ((-0) / L)) := by
  have hder : HasDerivAt (fun x ↦ (P / (2 * (S + D / L)) + P * x / (2 * D)) * exp ((-x) / L)) _ 0 :=
    ((((hasDerivAt_id' _).const_mul P).div_const (2 * D)).const_add (P / (2 * (S + D / L)))).fun_mul ((hasDerivAt_id' _).fun_neg.div_const L).exp
  rw [hder.deriv]
  field_simp
  ring

/-- The logarithmic derivative of the quantum efficiency with respect to the absorption coefficient, ∂ln η/∂ln g, is 1/(1 + g·L) when L, D and S are held fixed. -/
theorem log_derivative_of_efficiency_wrt_absorption_coeff (g L D S : ℝ) (hg : 0 < g) (hL : 0 < L) (hD : 0 < D) (hS : 0 < S) :
    g * deriv (fun g ↦ log (g * L / (1 + g * L) * S / (S + D / L))) g = 1 / (1 + g * L) := by
  have hder : HasDerivAt (fun g ↦ log (g * L / (1 + g * L) * S / (S + D / L))) _ g :=
    (((((hasDerivAt_id' _).mul_const L).fun_div (((hasDerivAt_id' _).mul_const L).const_add 1) (by positivity)).mul_const S).div_const (S + D / L)).log (by positivity)
  rw [hder.deriv]
  field_simp
  ring

/-- The logarithmic derivative of the quantum efficiency with respect to the reactive surface velocity, ∂ln η/∂ln S, is (D/L)/(S + D/L) when g, L and D are held fixed. -/
theorem log_derivative_of_efficiency_wrt_surface_velocity (g L D S : ℝ) (hg : 0 < g) (hL : 0 < L) (hD : 0 < D) (hS : 0 < S) :
    S * deriv (fun S ↦ log (g * L / (1 + g * L) * S / (S + D / L))) S = D / L / (S + D / L) := by
  have hder : HasDerivAt (fun S ↦ log (g * L / (1 + g * L) * S / (S + D / L))) _ S :=
    (((hasDerivAt_id' _).const_mul (g * L / (1 + g * L))).fun_div ((hasDerivAt_id' _).add_const (D / L)) (by positivity)).log (by positivity)
  rw [hder.deriv]
  field_simp
  ring

/-- The logarithmic derivative of the quantum efficiency with respect to the diffusion length, ∂ln η/∂ln L, is 1/(1 + g·L) + (D/L)/(S + D/L) when g, D and S are held fixed. -/
theorem log_derivative_of_efficiency_wrt_diffusion_length (g L D S : ℝ) (hg : 0 < g) (hL : 0 < L) (hD : 0 < D) (hS : 0 < S) :
    L * deriv (fun L ↦ log (g * L / (1 + g * L) * S / (S + D / L))) L = 1 / (1 + g * L) + D / L / (S + D / L) := by
  have hder : HasDerivAt (fun L ↦ log (g * L / (1 + g * L) * S / (S + D / L))) _ L :=
    (((((hasDerivAt_id' _).const_mul g).fun_div (((hasDerivAt_id' _).const_mul g).const_add 1) (by positivity)).mul_const S).fun_div (((hasDerivAt_const _ D).fun_div (hasDerivAt_id' _) (by positivity)).const_add S) (by positivity)).log (by positivity)
  rw [hder.deriv]
  field_simp
  ring

end QuantumEfficiencyOfPhotonAssistedSilicon
